# Exchanging Hubbard dimers with hoppings $p$ and $q$ into two with the mean hopping leaves a restricted Hartree–Fock error of at most $2(p-q)^2/U$

Take two Hubbard dimers, each with two sites and two electrons, with on-site repulsion $U=4$ and hoppings $p=1$ and $q=3$. Exchange them into two dimers of hopping $2$. At hopping $t$, restricted Hartree–Fock (RHF) gives the energy $2-2t$, and the exact energy is $2-2\sqrt{1+t^2}$. The RHF reaction energy is $2(-2)-0-(-4)=0$. The exact one is $2\sqrt2+2\sqrt{10}-4\sqrt5\approx0.209$, so the error is about $-0.209$, although the single-dimer errors are about $0.828$, $0.325$ and $0.472$. The part of the error linear in $t$ cancels, and only curvature remains.

For all $U,p,q>0$ and two product dimers of hopping $(p+q)/2$, the RHF reaction energy minus the exact one lies in $[-2(p-q)^2/U,\,0]$ and vanishes exactly when $p=q$. In the example the bound is $2$, about ten times the actual error. For $p\ne q$ the bound is close to the error only when both hoppings are small compared with $U$. Each dimer's own error is then near $U/2$, and nearly all of it cancels. This models the error cancellation sought from bond-balanced reactions in electronic structure, for isolated dimers with one hopping parameter each.

## The exact energies are lowest eigenvalues

In the basis of the covalent and the symmetric ionic singlet, the Hamiltonian has diagonal entries $0,U$ and coupling $-2t$. The antisymmetric ionic singlet, at energy $U$, and the triplet, at energy $0$, decouple and are left out. For $U,t>0$ the lowest eigenvalue of the remaining block is negative, so it is the ground-state energy of the dimer.

In Lean 4 with Mathlib:

```lean
import Mathlib

open Matrix

namespace HubbardBondExchange

noncomputable section

/-- Block of the singlet Hamiltonian of the Hubbard dimer with repulsion `U` and hopping `t`, in the
basis of the covalent and the symmetric ionic state. -/
def singletHamiltonian (U t : ℝ) : Matrix (Fin 2) (Fin 2) ℝ := !![0, -2 * t; -2 * t, U]
```

`IsGroundEnergy U t E` says that $E$ is the least real number with a nonzero eigenvector.

```lean
/-- `E` is the lowest eigenvalue of the singlet Hamiltonian. -/
def IsGroundEnergy (U t E : ℝ) : Prop :=
  IsLeast {e : ℝ | ∃ v : Fin 2 → ℝ, v ≠ 0 ∧ singletHamiltonian U t *ᵥ v = e • v} E
```

By hand, $e^2-Ue-4t^2=0$, whose lower root is
$$E(t)=\frac{U-\sqrt{U^2+16t^2}}2 .$$
The hypotheses `h₁`, `h₂`, `h₃` of `bond_exchange` enter the proof only to identify $E_1,E_2,E_3$ with this root at $p$, $q$ and $(p+q)/2$. Being an eigenvalue is not enough: if $p=q$ and $E_3$ is the upper root, the error is $-2\sqrt{U^2+16p^2}$, while the interval is $\{0\}$.

## The hoppings are positive

With $t>0$ the bonding orbital is the symmetric one. Filling it twice gives the state $(1,1)/\sqrt2$, with energy $U/2-2t$. The code uses the unnormalised vector and divides by its squared norm, 2.

```lean
/-- Restricted Hartree-Fock energy for `U, t > 0`: the expectation value of the Hamiltonian in the
state `(1,1)/√2`. -/
def rhfEnergy (U t : ℝ) : ℝ := (![1, 1] ⬝ᵥ (singletHamiltonian U t *ᵥ ![1, 1])) / 2
```

RHF energy could also have been defined as a minimum over doubly occupied real orbitals $(\cos\theta,\sin\theta)$. With $x=\sin2\theta$ the energy is $U(1-x^2/2)-2tx$, which for $U,t>0$ is least at $x=1$, so the values agree. That definition would derive the symmetric state instead of fixing it, and would give $U/2-2|t|$ for negative $t$. The sign condition would then matter for the bound: at $q=-p$ with $p>0$ the error would be $U+4p-\sqrt{U^2+16p^2}>0$. With the fixed state, the inequalities survive a change of sign, but at negative hopping the energy is no longer the restricted Hartree–Fock minimum.

## The repulsion is positive

The reaction energy is twice the product energy minus the two reactant energies. Subtracting $E(t)$ from $U/2-2t$ gives the error of one dimer, $f(t)=\tfrac12S_t-2t$ with $S_t=\sqrt{U^2+16t^2}$. Its slope at $m$ is $8m/S_m-2$.

```lean
/-- Energy of the exchange of two bonds with energies `a` and `b` into two bonds of energy `c`. -/
def reactionEnergy (a b c : ℝ) : ℝ := 2 * c - a - b

/-- Closed form of the restricted Hartree-Fock error of one dimer with `U, t > 0`. -/
def rhfError (U t : ℝ) : ℝ := √(U ^ 2 + 16 * t ^ 2) / 2 - 2 * t

/-- Slope of the error curve at hopping `m`, for `U > 0`. -/
def rhfSlope (U m : ℝ) : ℝ := 8 * m / √(U ^ 2 + 16 * m ^ 2) - 2

/-- For `U, p, q > 0`, the restricted Hartree-Fock error of the exchange of bonds `p` and `q` into
two bonds of the mean hopping. -/
def exchangeError (U p q : ℝ) : ℝ :=
  reactionEnergy (rhfError U p) (rhfError U q) (rhfError U ((p + q) / 2))
```

The height of $f$ above its tangent at $m$ is
$$g(t)=\frac{S_t-S_m}2-\frac{8m(t-m)}{S_m}=\frac{S_tS_m-U^2-16mt}{2S_m}.$$
Here $U>0$ makes $S_m>0$, so the division is legitimate. `rhfError_gap` clears the denominator and uses $S_m^2=U^2+16m^2$.

```lean
/-- For `U > 0`, the exact height of the error curve at `t` above its tangent line at `m`. -/
theorem rhfError_gap {U : ℝ} (hU : 0 < U) (m t : ℝ) :
    rhfError U t - rhfError U m - rhfSlope U m * (t - m) =
      (√(U ^ 2 + 16 * t ^ 2) * √(U ^ 2 + 16 * m ^ 2) - U ^ 2 - 16 * m * t) /
        (2 * √(U ^ 2 + 16 * m ^ 2)) := by
  have hS : 0 < √(U ^ 2 + 16 * m ^ 2) := Real.sqrt_pos.2 (by positivity)
  have hS2 : √(U ^ 2 + 16 * m ^ 2) ^ 2 = U ^ 2 + 16 * m ^ 2 := Real.sq_sqrt (by positivity)
  unfold rhfError rhfSlope
  generalize √(U ^ 2 + 16 * m ^ 2) = S at *
  have hk : 8 * m / S * S = 8 * m := div_mul_cancel₀ _ hS.ne'
  rw [eq_div_iff (by positivity)]
  linear_combination (-1) * hS2 - 2 * (t - m) * hk
```

For $t\ne m$ the gap is positive, because
$$S_t^2S_m^2-(U^2+16mt)^2=16U^2(t-m)^2>0 .$$
The proof compares the squares in the same way.

```lean
/-- For `U > 0` the error curve lies strictly above its tangent line away from the point of
contact. -/
theorem tangent_lt_rhfError {U : ℝ} (hU : 0 < U) {m t : ℝ} (h : t ≠ m) :
    0 < rhfError U t - rhfError U m - rhfSlope U m * (t - m) := by
  rw [rhfError_gap hU]
  have hS : 0 < √(U ^ 2 + 16 * m ^ 2) := Real.sqrt_pos.2 (by positivity)
  have hd : 0 < U ^ 2 * (t - m) ^ 2 :=
    mul_pos (by positivity) (sq_pos_of_ne_zero (sub_ne_zero.2 h))
  -- Cauchy-Schwarz for the vectors (U, 4t) and (U, 4m)
  have hlt : U ^ 2 + 16 * m * t < √(U ^ 2 + 16 * t ^ 2) * √(U ^ 2 + 16 * m ^ 2) := by
    apply lt_of_pow_lt_pow_left₀ 2 (by positivity)
    rw [mul_pow, Real.sq_sqrt (by positivity), Real.sq_sqrt (by positivity)]
    nlinarith [hd]
  exact div_pos (by linarith) (by positivity)
```

From $(S_t-S_m)^2\ge0$ we get $S_tS_m\le U^2+8t^2+8m^2$. The numerator is therefore at most $8(t-m)^2$, and $g(t)\le4(t-m)^2/S_m$. The square is the hint given to `nlinarith`.

```lean
/-- For `U > 0` the error curve rises above its tangent line at most quadratically. -/
theorem rhfError_le_parabola {U : ℝ} (hU : 0 < U) (m t : ℝ) :
    rhfError U t - rhfError U m - rhfSlope U m * (t - m) ≤
      4 * (t - m) ^ 2 / √(U ^ 2 + 16 * m ^ 2) := by
  rw [rhfError_gap hU]
  have hS : 0 < √(U ^ 2 + 16 * m ^ 2) := Real.sqrt_pos.2 (by positivity)
  have hS2 : √(U ^ 2 + 16 * m ^ 2) ^ 2 = U ^ 2 + 16 * m ^ 2 := Real.sq_sqrt (by positivity)
  have hs2 : √(U ^ 2 + 16 * t ^ 2) ^ 2 = U ^ 2 + 16 * t ^ 2 := Real.sq_sqrt (by positivity)
  generalize √(U ^ 2 + 16 * m ^ 2) = S at *
  generalize √(U ^ 2 + 16 * t ^ 2) = s at *
  have e : 4 * (t - m) ^ 2 / S = 8 * (t - m) ^ 2 / (2 * S) := by
    rw [div_eq_div_iff hS.ne' (by positivity)]
    ring
  rw [e]
  exact div_le_div_of_nonneg_right (by nlinarith [sq_nonneg (s - S)]) (by positivity)
```

At $U=0$ the function $f$ vanishes for every $t>0$, so the error is zero even when $p\ne q$: $U\ge0$ does not suffice for the equality case. For $p\ne q$ the bound $2(p-q)^2/U$ diverges as $U\to0$, although the error itself tends to zero. As $U$ grows at fixed hoppings, each dimer's error grows like $U/2$, while the exchange error tends to zero.

## The products have the mean hopping

For $n$ bonds with hoppings $t_i$, the hypothesis `hm` says $\sum_i t_i=nm$, so total hopping is conserved. Then $\sum_i(t_i-m)=0$, the tangent terms cancel, and
$$n f(m)-\sum_i f(t_i)=-\sum_i g(t_i).$$
Summing the two bounds on $g$ gives the interval. A sum of nonnegative terms vanishes only if each term does, which gives the equality case. In the code, `key` is the displayed identity.

```lean
/-- Equalising any number of bonds at their mean hopping `m`, with `U > 0`: the reaction error
computed from the closed form `rhfError` is never positive, is at least
`-4 ∑ (t i - m)² / √(U² + 16 m²)`, and vanishes exactly when every `t i` equals `m`. -/
theorem equalisation_error {ι : Type*} [Fintype ι] {U : ℝ} (hU : 0 < U) (t : ι → ℝ) (m : ℝ)
    (hm : ∑ i, t i = Fintype.card ι * m) :
    -(4 * ∑ i, (t i - m) ^ 2) / √(U ^ 2 + 16 * m ^ 2) ≤
        Fintype.card ι * rhfError U m - ∑ i, rhfError U (t i) ∧
      Fintype.card ι * rhfError U m - ∑ i, rhfError U (t i) ≤ 0 ∧
      (Fintype.card ι * rhfError U m - ∑ i, rhfError U (t i) = 0 ↔ ∀ i, t i = m) := by
  have h0 : ∑ i, (t i - m) = 0 := by
    rw [Finset.sum_sub_distrib, hm, Finset.sum_const, Finset.card_univ, nsmul_eq_mul, sub_self]
  -- the linear terms cancel in the sum
  have key : Fintype.card ι * rhfError U m - ∑ i, rhfError U (t i) =
      -∑ i, (rhfError U (t i) - rhfError U m - rhfSlope U m * (t i - m)) := by
    rw [Finset.sum_sub_distrib, Finset.sum_sub_distrib, ← Finset.mul_sum, h0,
      Finset.sum_const, Finset.card_univ, nsmul_eq_mul]
    ring
  have hg : ∀ i, 0 ≤ rhfError U (t i) - rhfError U m - rhfSlope U m * (t i - m) := by
    intro i
    by_cases h : t i = m
    · rw [h]
      simp
    · exact (tangent_lt_rhfError hU h).le
  rw [key]
  refine ⟨?_, neg_nonpos.2 (Finset.sum_nonneg fun i _ => hg i), ?_⟩
  · rw [neg_div, Finset.mul_sum, Finset.sum_div]
    exact neg_le_neg (Finset.sum_le_sum fun i _ => rhfError_le_parabola hU m (t i))
  · rw [neg_eq_zero, Finset.sum_eq_zero_iff_of_nonneg (fun i _ => hg i)]
    constructor
    · intro h i
      by_contra hne
      exact (tangent_lt_rhfError hU hne).ne' (h i (Finset.mem_univ i))
    · intro h i _
      rw [h i]
      simp
```

For two bonds and $m=(p+q)/2$, the squared deviations sum to $(p-q)^2/2$. The lower bound is $-2(p-q)^2/S_m$, and $S_m\ge U$ weakens it to the stated one.

```lean
/-- For `U > 0`, `exchangeError U p q` lies between `-2(p-q)²/U` and zero, and vanishes exactly when
`p = q`. -/
theorem exchangeError_bounds {U : ℝ} (hU : 0 < U) (p q : ℝ) :
    -(2 * (p - q) ^ 2 / U) ≤ exchangeError U p q ∧ exchangeError U p q ≤ 0 ∧
      (exchangeError U p q = 0 ↔ p = q) := by
  have h := equalisation_error hU ![p, q] ((p + q) / 2) (by
    simp only [Fin.sum_univ_two, Fintype.card_fin, Matrix.cons_val_zero, Matrix.cons_val_one]
    ring)
  simp only [Fin.sum_univ_two, Fintype.card_fin, Matrix.cons_val_zero, Matrix.cons_val_one,
    Fin.forall_fin_two] at h
  obtain ⟨h1, h2, h3⟩ := h
  have hUS : U ≤ √(U ^ 2 + 16 * ((p + q) / 2) ^ 2) :=
    (Real.le_sqrt' hU).2 (by nlinarith [sq_nonneg ((p + q) / 2)])
  have e : 4 * ((p - (p + q) / 2) ^ 2 + (q - (p + q) / 2) ^ 2) = 2 * (p - q) ^ 2 := by ring
  rw [e, neg_div] at h1
  have hb : 2 * (p - q) ^ 2 / √(U ^ 2 + 16 * ((p + q) / 2) ^ 2) ≤ 2 * (p - q) ^ 2 / U := by
    gcongr
  unfold exchangeError reactionEnergy
  refine ⟨by linarith, by linarith, fun h => ?_, fun h => ?_⟩
  · have := (h3.1 (by linarith)).1
    linarith
  · have := h3.2 ⟨by linarith, by linarith⟩
    linarith
```

The same condition makes the RHF reaction energy zero: $2(U/2-2m)-(U/2-2p)-(U/2-2q)=0$.

```lean
/-- The reaction energy computed from `rhfEnergy` is zero when bonds `p` and `q` are exchanged into
two bonds of the mean hopping. -/
theorem rhf_thermoneutral (U p q : ℝ) :
    reactionEnergy (rhfEnergy U p) (rhfEnergy U q) (rhfEnergy U ((p + q) / 2)) = 0 := by
  have h : ∀ t, rhfEnergy U t = U / 2 - 2 * t := by
    intro t
    simp [rhfEnergy, singletHamiltonian, Matrix.mulVec, dotProduct, Fin.sum_univ_two]
    ring
  simp only [h, reactionEnergy]
  ring
```

With another product hopping $r$ the result fails: if $p=q\ne r$, the interval is $\{0\}$, but $f$ is strictly decreasing and the error is nonzero.

The main theorem states the result for the Hamiltonians' energies. Inside it, `root` checks the eigenvector $(2t,-E(t))$, which is nonzero because $t>0$, derives the secular equation for any eigenvalue, and excludes a lower one. `herr` then identifies the error with `exchangeError`, and the two-bond bound finishes.

```lean
/-- Error cancellation in the exchange of bonds `p` and `q` into two bonds of the mean hopping: for
`U, p, q > 0`, the restricted Hartree-Fock reaction energy minus the exact one lies between
`-2(p-q)²/U` and zero, and vanishes exactly when `p = q`. -/
theorem bond_exchange {U p q E₁ E₂ E₃ : ℝ} (hU : 0 < U) (hp : 0 < p) (hq : 0 < q)
    (h₁ : IsGroundEnergy U p E₁) (h₂ : IsGroundEnergy U q E₂)
    (h₃ : IsGroundEnergy U ((p + q) / 2) E₃) :
    let err := reactionEnergy (rhfEnergy U p) (rhfEnergy U q) (rhfEnergy U ((p + q) / 2)) -
      reactionEnergy E₁ E₂ E₃;
    -(2 * (p - q) ^ 2 / U) ≤ err ∧ err ≤ 0 ∧ (err = 0 ↔ p = q) := by
  -- the lowest root of the secular equation
  have root : ∀ t E, 0 < t → IsGroundEnergy U t E → E = (U - √(U ^ 2 + 16 * t ^ 2)) / 2 := by
    intro t E ht hE
    have eig : ∀ (v : Fin 2 → ℝ) (e : ℝ), singletHamiltonian U t *ᵥ v = e • v ↔
        -2 * t * v 1 = e * v 0 ∧ -2 * t * v 0 + U * v 1 = e * v 1 := by
      intro v e
      rw [funext_iff, Fin.forall_fin_two]
      simp [singletHamiltonian, Matrix.mulVec, dotProduct, Fin.sum_univ_two]
    have hs : 0 ≤ √(U ^ 2 + 16 * t ^ 2) := Real.sqrt_nonneg _
    have hs2 : √(U ^ 2 + 16 * t ^ 2) ^ 2 = U ^ 2 + 16 * t ^ 2 := Real.sq_sqrt (by positivity)
    generalize √(U ^ 2 + 16 * t ^ 2) = s at *
    refine hE.unique ⟨⟨![2 * t, -((U - s) / 2)], ?_, (eig _ _).2 ⟨?_, ?_⟩⟩, ?_⟩
    · intro h
      have h0 : 2 * t = 0 := congrFun h 0
      linarith
    · change -2 * t * -((U - s) / 2) = (U - s) / 2 * (2 * t)
      ring
    · change -2 * t * (2 * t) + U * -((U - s) / 2) = (U - s) / 2 * -((U - s) / 2)
      linear_combination hs2 / 4
    · rintro e ⟨v, hv, he⟩
      obtain ⟨a, b⟩ := (eig v e).1 he
      have c0 : (e ^ 2 - U * e - 4 * t ^ 2) * v 0 = 0 := by
        linear_combination (U - e) * a + 2 * t * b
      have c1 : (e ^ 2 - U * e - 4 * t ^ 2) * v 1 = 0 := by
        linear_combination 2 * t * a - e * b
      have hz : e ^ 2 - U * e - 4 * t ^ 2 = 0 := by
        by_contra hne
        apply hv
        rw [funext_iff, Fin.forall_fin_two]
        exact ⟨(mul_eq_zero.1 c0).resolve_left hne, (mul_eq_zero.1 c1).resolve_left hne⟩
      by_contra hlt
      have hlt' : s < U - 2 * e := by linarith [not_le.1 hlt]
      nlinarith
  have herr : reactionEnergy (rhfEnergy U p) (rhfEnergy U q) (rhfEnergy U ((p + q) / 2)) -
      reactionEnergy E₁ E₂ E₃ = exchangeError U p q := by
    rw [rhf_thermoneutral, root p E₁ hp h₁, root q E₂ hq h₂, root _ E₃ (by positivity) h₃]
    unfold exchangeError reactionEnergy rhfError
    ring
  intro err
  have he : err = exchangeError U p q := herr
  rw [he]
  exact exchangeError_bounds hU p q
```

## No constant below 2 suffices

For each $c<2$, some positive $p,q$ give an error below $-c(p-q)^2/U$. At $c=2$ this would contradict the lower bound.

Set $y^2=(2-c)/400$ with $y>0$, $p=3Uy$ and $q=Uy$. The error divided by $U$ is
$$\sqrt{1+64y^2}-\tfrac12\sqrt{1+144y^2}-\tfrac12\sqrt{1+16y^2}.$$
Using $\sqrt{1+64y^2}\le1+32y^2$ and, for $a\ge0$, $\sqrt{1+a}\ge1+a/2-a^2/8$, this is at most $-8y^2+1312y^4$. The target is $-4cy^2=-8y^2+1600y^4$, which is larger. The steps `up`, `low` and `K` are these two estimates and the comparison.

```lean
/-- No constant below 2 suffices: for `U > 0` and any `c < 2`, some exchange of bonds with positive
hoppings has an error below `-c(p-q)²/U`. -/
theorem exchange_constant_sharp {U c : ℝ} (hU : 0 < U) (hc : c < 2) :
    ∃ p q : ℝ, 0 < p ∧ 0 < q ∧ exchangeError U p q < -(c * (p - q) ^ 2 / U) := by
  obtain ⟨y, hy, hyc⟩ : ∃ y : ℝ, 0 < y ∧ y ^ 2 = (2 - c) / 400 :=
    ⟨√((2 - c) / 400), Real.sqrt_pos.2 (by linarith), Real.sq_sqrt (by linarith)⟩
  obtain rfl : c = 2 - 400 * y ^ 2 := by linarith
  refine ⟨U * (3 * y), U * y, by positivity, by positivity, ?_⟩
  have sc : ∀ z, √(U ^ 2 + 16 * (U * z) ^ 2) = U * √(1 + 16 * z ^ 2) := by
    intro z
    rw [show U ^ 2 + 16 * (U * z) ^ 2 = U ^ 2 * (1 + 16 * z ^ 2) by ring,
      Real.sqrt_mul (sq_nonneg U), Real.sqrt_sq hU.le]
  -- second-order lower bound for the square root
  have low : ∀ a : ℝ, 0 ≤ a → 1 + a / 2 - a ^ 2 / 8 ≤ √(1 + a) := by
    intro a ha
    have hw : √(1 + a) ^ 2 = 1 + a := Real.sq_sqrt (by linarith)
    have h1 : 1 ≤ √(1 + a) := (Real.le_sqrt' one_pos).2 (by linarith)
    generalize √(1 + a) = w at *
    obtain rfl : a = w ^ 2 - 1 := by linarith
    have h2 : 0 ≤ (w + 1) ^ 2 - 4 := by nlinarith
    nlinarith [mul_nonneg (sq_nonneg (w - 1)) h2]
  have up : √(1 + 16 * (2 * y) ^ 2) ≤ 1 + 32 * y ^ 2 :=
    Real.sqrt_le_iff.2 ⟨by positivity, by nlinarith [sq_nonneg (y ^ 2)]⟩
  have l3 := low (16 * (3 * y) ^ 2) (by positivity)
  have l1 := low (16 * y ^ 2) (by positivity)
  have K : √(1 + 16 * (2 * y) ^ 2) - √(1 + 16 * (3 * y) ^ 2) / 2 - √(1 + 16 * y ^ 2) / 2 <
      -(4 * (2 - 400 * y ^ 2) * y ^ 2) := by
    nlinarith [pow_pos hy 4]
  have mid : (U * (3 * y) + U * y) / 2 = U * (2 * y) := by ring
  have e : (2 - 400 * y ^ 2) * (U * (3 * y) - U * y) ^ 2 / U =
      U * (4 * (2 - 400 * y ^ 2) * y ^ 2) := by
    rw [div_eq_iff hU.ne']
    ring
  rw [e]
  simp only [exchangeError, reactionEnergy, rhfError, mid, sc]
  linarith [mul_lt_mul_of_pos_left K hU]

end

end HubbardBondExchange
```

```lean
#print axioms HubbardBondExchange.bond_exchange
#print axioms HubbardBondExchange.exchange_constant_sharp
```

```
'HubbardBondExchange.bond_exchange' depends on axioms: [propext, Classical.choice, Quot.sound]
'HubbardBondExchange.exchange_constant_sharp' depends on axioms: [propext, Classical.choice, Quot.sound]
```
